import Mathlib

/-!
# Hot-electron wear and light emission in a transistor

In an AlN/GaN transistor under drain stress, energetic electrons emit light and activate defects. Each electron makes one flight from rest along the force of a uniform field of magnitude F, ended by a collision. The mean free path λ does not depend on energy. The drain current I, F and λ stay constant during a stress run, and life t ends at Nc activated defects. L is the number of detected photons per second.

g is the elementary charge; a and b are the threshold energies for defect activation and emission. An electron reaching a activates a defect with probability eta; one reaching b yields a detected photon with probability etaL. With one λ for both processes, y = 1/(gλF). With separate mean free paths, lamA for activation and lamL for emission, w = 1/(gF) is used instead.
-/

open Real

namespace HotElectronWearAndLightEmission

/-- For t·I = (g·Nc/eta)·exp(a·y) and L/I = (etaL/g)·exp(−b·y), the derivative of ln(t·I) with respect to y divided by that of ln(L/I) is −a/b. -/
theorem slope_log_life_times_current_vs_log_emission_per_current (y a b eta etaL Nc g : ℝ) (hy : 0 < y) (ha : 0 < a) (hb : 0 < b) (heta : 0 < eta)
    (hetaL : 0 < etaL) (hNc : 0 < Nc) (hg : 0 < g)
    (hne : deriv (fun y ↦ log (etaL / g * exp ((-b) * y))) y ≠ 0) :
    deriv (fun y ↦ log (g * Nc / eta * exp (a * y))) y / deriv (fun y ↦ log (etaL / g * exp ((-b) * y))) y = (-a) / b := by
  have hder1 : HasDerivAt (fun y ↦ log (g * Nc / eta * exp (a * y))) _ y :=
    (((hasDerivAt_id' _).const_mul a).exp.const_mul (g * Nc / eta)).log (by positivity)
  have hder2 : HasDerivAt (fun y ↦ log (etaL / g * exp ((-b) * y))) _ y :=
    (((hasDerivAt_id' _).const_mul (-b)).exp.const_mul (etaL / g)).log (by positivity)
  rw [hder1.deriv, hder2.deriv]
  field_simp

/-- The exponent is a·w/lamA in t·I and −b·w/lamL in L/I. The derivative of the first with respect to w divided by that of the second is −(a·lamL)/(b·lamA). -/
theorem slope_with_separate_mean_free_paths (a b w lamA lamL : ℝ) (ha : 0 < a) (hb : 0 < b) (hw : 0 < w) (hlamA : 0 < lamA)
    (hlamL : 0 < lamL) (hne : deriv (fun w ↦ (-b) * w / lamL) w ≠ 0) :
    deriv (fun w ↦ a * w / lamA) w / deriv (fun w ↦ (-b) * w / lamL) w = (-(a * lamL)) / (b * lamA) := by
  have hder1 : HasDerivAt (fun w ↦ a * w / lamA) _ w :=
    ((hasDerivAt_id' _).const_mul a).div_const lamA
  have hder2 : HasDerivAt (fun w ↦ (-b) * w / lamL) _ w :=
    ((hasDerivAt_id' _).const_mul (-b)).div_const lamL
  rw [hder1.deriv, hder2.deriv]
  field_simp

end HotElectronWearAndLightEmission
